import Mathlib

/-!
# Current through a quantum-point-contact filament with a parabolic barrier

A filament is modelled as N equal, independent, spin-degenerate channels with elastic transport at zero temperature. A parabolic barrier of height P above the equilibrium Fermi level transmits electrons of energy E with probability σ(y) = 1/(1 + exp(−y)), where y = a(E − P), a = 2π/(ħω), and ω is the barrier's curvature frequency. A voltage V moves the reservoir Fermi levels to bqV and −(1 − b)qV, where q is the elementary charge and b the voltage-split fraction; a, P and b are independent of V. With dimensionless bias u = aqV and barrier height p = aP, Landauer's formula gives the current, in units of 2qN/(ha), as

j(u, p, b) = ln(1 + exp(bu − p)) − ln(1 + exp(−(1 − b)u − p)).

The variable z stands for exp(p), which is small for large negative p. In the theorems, log is the natural logarithm.
-/

open Real

namespace CurrentThroughAQuantumPointContact

/-- The derivative of ln(1 + exp(y)) with respect to y is the barrier transmission σ(y) = 1/(1 + exp(−y)). -/
theorem transmission_is_deriv_of_log_one_add_exp (y : ℝ) :
    deriv (fun y ↦ log (1 + exp y)) y = 1 / (1 + exp (-y)) := by
  have hder : HasDerivAt (fun y ↦ log (1 + exp y)) _ y :=
    ((hasDerivAt_id' _).exp.const_add 1).log (by positivity)
  rw [hder.deriv]
  simp only [Real.exp_add, Real.exp_sub, Real.exp_neg]
  field_simp
  ring

/-- For positive u, p and b, the current at reversed bias is minus the current at forward bias with the split b replaced by 1 − b: j(−u, p, b) = −j(u, p, 1 − b). -/
theorem current_antisymmetric_under_bias_reversal_and_split_exchange (u p b : ℝ) (hu : 0 < u) (hp : 0 < p) (hb : 0 < b) :
    log (1 + exp (b * (-u) - p)) - log (1 + exp ((-(1 - b)) * (-u) - p)) = -(log (1 + exp ((1 - b) * u - p)) - log (1 + exp ((-(1 - (1 - b))) * u - p))) := by
  ring

/-- For positive u and b, the expression u + ln(1 + z·exp(−bu)) − ln(1 + z·exp((1 − b)u)), which is the current written in terms of z = exp(p), has derivative −(exp((1 − b)u) − exp(−bu)) with respect to z at z = 0. -/
theorem first_order_current_coefficient_for_large_negative_barrier (u b : ℝ) (hu : 0 < u) (hb : 0 < b) :
    deriv (fun z ↦ u + log (1 + z * exp ((-b) * u)) - log (1 + z * exp ((1 - b) * u))) 0 = -(exp ((1 - b) * u) - exp ((-b) * u)) := by
  have hder : HasDerivAt (fun z ↦ u + log (1 + z * exp ((-b) * u)) - log (1 + z * exp ((1 - b) * u))) _ 0 :=
    (((((hasDerivAt_id' _).mul_const (exp ((-b) * u))).const_add 1).log (by positivity)).const_add u).fun_sub ((((hasDerivAt_id' _).mul_const (exp ((1 - b) * u))).const_add 1).log (by positivity))
  rw [hder.deriv]
  ring

end CurrentThroughAQuantumPointContact
